import Mathlib

/-!
# Charge fractions of silicon interstitials and vacancies from concentration products

Silicon at fixed temperature is modelled with interstitials I⁰, I⁺ and vacancies V⁰, V⁻ only. Assume dilute defects, nondegenerate carriers, doping-independent band edges and standard free energies, electronic equilibrium and local recombination equilibrium. Let u = n/nᵢ be the electron density over its intrinsic value, x the fraction of interstitials that are I⁺, and y the fraction of vacancies that are V⁻, both in intrinsic material. The product of total interstitial and vacancy concentrations, divided by its undoped value, is then R(u) = (1 − x + x/u)(1 − y + yu); the theorems take this expression as given. An n-type sample has u = w and a p-type sample has u = 1/w. The comments abbreviate A = x(1 − y) and B = y(1 − x). The variables x, y, u and w are positive.
-/

open Real

namespace ChargeFractionsOfSiliconInterstitialsAnd

/-- The normalized concentration product can be written as R(u) = 1 + (u − 1)(B − A/u). -/
theorem product_ratio_expansion (x y u : ℝ) (hx : 0 < x) (hy : 0 < y) (hu : 0 < u) :
    (1 - x + x / u) * (1 - y + y * u) = 1 + (u - 1) * (y * (1 - x) - x * (1 - y) / u) := by
  field_simp
  ring

/-- The combination (1 + A − B)² − 4A equals (1 − x − y)², the square of one minus the sum of the two charge fractions. -/
theorem discriminant_eq_sq_one_sub_charge_fractions (x y : ℝ) (hx : 0 < x) (hy : 0 < y) :
    (1 + x * (1 - y) - y * (1 - x)) ^ 2 - 4 * x * (1 - y) = (1 - x - y) ^ 2 := by
  ring

/-- Replacing the charge fractions (x, y) by (1 − y, 1 − x) leaves the normalized concentration product R(u) unchanged at every u > 0. -/
theorem product_ratio_invariant_under_complementary_swap (x y u : ℝ) (hx : 0 < x) (hy : 0 < y) (hu : 0 < u) :
    (1 - (1 - y) + (1 - y) / u) * (1 - (1 - x) + (1 - x) * u) = (1 - x + x / u) * (1 - y + y * u) := by
  field_simp
  ring

end ChargeFractionsOfSiliconInterstitialsAnd
